import Mathlib

/-!
# Activation energy of antimony diffusion in coherent SiGe: composition and strain

Dilute antimony diffuses in a (001) SiGe layer of germanium fraction xs, coherent with a thick, relaxed substrate of germanium fraction ys. The relaxed lattice parameter is taken as aS·(1 + fs·xs), where aS is silicon's lattice parameter and fs the misfit coefficient. The in-plane strain e is referred to aS and positive in tension.

The model diffusivity is D = D₀·exp(−Q/kTs), with thermal energy kTs and activation energy Q = Q0s + qs·xs + Qps·e. The constant Q0s is the activation energy in unstrained silicon, qs is ∂Q/∂xs at fixed strain, and Qps is ∂Q/∂e at fixed composition. The last two theorems take D₀ ∝ exp(gs·xs + gps·e), with constants gs and gps. A linear series of samples ys = ms·xs + bs has slope ms and intercept bs; ds is an arbitrary energy shift of Qps.
-/

open Real

namespace ActivationEnergyOfAntimonyDiffusionIn

/-- The lattice parameter of the substrate minus the relaxed lattice parameter of the layer, divided by that of silicon, gives the in-plane strain fs·(ys − xs). -/
theorem coherent_strain_eq_misfit_times_composition_difference (xs ys fs aS : ℝ) (hxs : 0 < xs) (hys : 0 < ys) (hfs : 0 < fs) (haS : 0 < aS) :
    (aS * (1 + fs * ys) - aS * (1 + fs * xs)) / aS = fs * (ys - xs) := by
  field_simp
  ring

/-- With the coherent strain inserted, the activation energy is Q0s plus a term in the layer's germanium fraction with coefficient qs − fs·Qps and a term in the substrate's fraction with coefficient fs·Qps. -/
theorem activation_energy_in_layer_and_substrate_fractions (xs ys fs Qps Q0s qs : ℝ) (hxs : 0 < xs) (hys : 0 < ys) (hfs : 0 < fs) (hQps : 0 < Qps)
    (hQ0s : 0 < Q0s) :
    Q0s + qs * xs + Qps * fs * (ys - xs) = Q0s + (qs - fs * Qps) * xs + fs * Qps * ys := by
  ring

/-- Along a series of samples ys = ms·xs + bs with positive ms and bs, the derivative of the activation energy with respect to the layer's germanium fraction is qs + fs·Qps·(ms − 1). -/
theorem activation_energy_slope_along_linear_series (xs fs Qps Q0s ms bs qs : ℝ) (hxs : 0 < xs) (hfs : 0 < fs) (hQps : 0 < Qps)
    (hQ0s : 0 < Q0s) (hms : 0 < ms) (hbs : 0 < bs) :
    deriv (fun xs ↦ Q0s + qs * xs + Qps * fs * (ms * xs + bs - xs)) xs = qs + fs * Qps * (ms - 1) := by
  have hder : HasDerivAt (fun xs ↦ Q0s + qs * xs + Qps * fs * (ms * xs + bs - xs)) _ xs :=
    (((hasDerivAt_id' _).const_mul qs).const_add Q0s).fun_add (((((hasDerivAt_id' _).const_mul ms).add_const bs).fun_sub (hasDerivAt_id' _)).const_mul (Qps * fs))
  rw [hder.deriv]
  ring

/-- On a fixed substrate, the derivative of the activation energy with respect to the layer's germanium fraction is qs − fs·Qps. -/
theorem activation_energy_slope_on_fixed_substrate (xs ys fs Qps Q0s qs : ℝ) (hxs : 0 < xs) (hys : 0 < ys) (hfs : 0 < fs) (hQps : 0 < Qps)
    (hQ0s : 0 < Q0s) :
    deriv (fun xs ↦ Q0s + qs * xs + Qps * fs * (ys - xs)) xs = qs - fs * Qps := by
  have hder : HasDerivAt (fun xs ↦ Q0s + qs * xs + Qps * fs * (ys - xs)) _ xs :=
    (((hasDerivAt_id' _).const_mul qs).const_add Q0s).fun_add (((hasDerivAt_id' _).const_sub ys).const_mul (Qps * fs))
  rw [hder.deriv]
  ring

/-- When the substrate is matched to the layer, ys = xs, the derivative of the activation energy with respect to their common germanium fraction is the chemical coefficient qs. -/
theorem activation_energy_slope_along_relaxed_line (xs fs Qps Q0s qs : ℝ) (hxs : 0 < xs) (hfs : 0 < fs) (hQps : 0 < Qps) (hQ0s : 0 < Q0s) :
    deriv (fun xs ↦ Q0s + qs * xs + Qps * fs * (xs - xs)) xs = qs := by
  have hder : HasDerivAt (fun xs ↦ Q0s + qs * xs + Qps * fs * (xs - xs)) _ xs :=
    (((hasDerivAt_id' _).const_mul qs).const_add Q0s).fun_add (((hasDerivAt_id' _).fun_sub (hasDerivAt_id' _)).const_mul (Qps * fs))
  rw [hder.deriv]
  ring

/-- Replacing qs by qs + fs·ds and Qps by Qps + ds changes the activation energy by fs·ds·ys, which does not depend on the layer's germanium fraction. -/
theorem joint_coefficient_shift_changes_activation_energy_by_substrate_term (xs ys fs Qps qs ds : ℝ) (hxs : 0 < xs) (hys : 0 < ys) (hfs : 0 < fs) (hQps : 0 < Qps) :
    (qs + fs * ds) * xs + (Qps + ds) * fs * (ys - xs) - (qs * xs + Qps * fs * (ys - xs)) = fs * ds * ys := by
  ring

/-- Let D_ref be the diffusivity of a layer of fraction xs on silicon, with strain −fs·xs, and D₂ that of a layer of fraction 2·xs at the same strain and temperature. With the prefactor depending on composition and strain, −(kTs/xs)·(ln D₂ − ln D_ref) equals qs − kTs·gs. -/
theorem apparent_chemical_coefficient_from_doubling_germanium_at_fixed_strain (xs fs Qps Q0s kTs qs gs gps : ℝ) (hxs : 0 < xs) (hfs : 0 < fs) (hQps : 0 < Qps)
    (hQ0s : 0 < Q0s) (hkTs : 0 < kTs) :
    (-kTs) / xs * (gs * (2 * xs) + gps * ((-fs) * xs) - (Q0s + qs * (2 * xs) + Qps * ((-fs) * xs)) / kTs - (gs * xs + gps * ((-fs) * xs) - (Q0s + qs * xs + Qps * ((-fs) * xs)) / kTs)) = qs - kTs * gs := by
  field_simp
  ring

/-- Let D_ref be the diffusivity of a layer of fraction xs on silicon, with strain −fs·xs, and D₃ that of the same layer unstrained at the same temperature. With the prefactor depending on composition and strain, −(kTs/(fs·xs))·(ln D₃ − ln D_ref) equals Qps − kTs·gps. -/
theorem apparent_strain_coefficient_from_matched_substrate (xs fs Qps Q0s kTs qs gs gps : ℝ) (hxs : 0 < xs) (hfs : 0 < fs) (hQps : 0 < Qps)
    (hQ0s : 0 < Q0s) (hkTs : 0 < kTs) :
    (-kTs) / (fs * xs) * (gs * xs + gps * 0 - (Q0s + qs * xs + Qps * 0) / kTs - (gs * xs + gps * ((-fs) * xs) - (Q0s + qs * xs + Qps * ((-fs) * xs)) / kTs)) = Qps - kTs * gps := by
  field_simp
  ring

end ActivationEnergyOfAntimonyDiffusionIn
